import Mathlib

/-!
# Stationary point of an electron's potential energy between a molecular core and an ion

An electron passes from a molecule to a positive ion. The molecule without this electron is modelled as a point charge +1, and the ion before capture as a point charge +Z, with Z > 0. Both are held at a separation d > 0. Atomic units are used: charges in units of the elementary charge, lengths in Bohr radii, energies in hartrees. On the line between the two centres, at distance x from the molecular centre, the electron has the potential energy −1/x − Z/(d − x). The point considered lies at x = d/(1 + √Z). The premise hne says that its distance from the ion, d − d/(1 + √Z), is not zero.
-/

open Real

namespace StationaryPointOfAnElectronS

/-- The derivative of the electron's potential energy with respect to x, its distance from the molecular centre along the axis, is zero at x = d/(1 + √Z). -/
theorem potential_slope_zero_between_core_and_ion (d Z : ℝ) (hd : 0 < d) (hZ : 0 < Z) (hne : d - d / (1 + √Z) ≠ 0) :
    deriv (fun x ↦ (-1) / x - Z / (d - x)) (d / (1 + √Z)) = 0 := by
  have hder : HasDerivAt (fun x ↦ (-1) / x - Z / (d - x)) _ (d / (1 + √Z)) :=
    ((hasDerivAt_const _ (-1)).fun_div (hasDerivAt_id' _) (by positivity)).fun_sub ((hasDerivAt_const _ Z).fun_div ((hasDerivAt_id' _).const_sub d) (by positivity))
  rw [hder.deriv]
  grind

/-- At the distance d/(1 + √Z) from the molecular centre, the electron's potential energy on the axis is −(1 + √Z)²/d. -/
theorem potential_energy_at_stationary_point (d Z : ℝ) (hd : 0 < d) (hZ : 0 < Z) (hne : d - d / (1 + √Z) ≠ 0) :
    (-1) / (d / (1 + √Z)) - Z / (d - d / (1 + √Z)) = (-(1 + √Z) ^ 2) / d := by
  grind

end StationaryPointOfAnElectronS
